import Mathlib

/-!
# The Schawlow–Townes linewidth of a single-mode laser

Spontaneous emission adds small fields of random phase to a single laser mode and so broadens its spectrum. Far above threshold, saturation holds the amplitude fixed and only the phase diffuses; below threshold, the gain is constant and the amplitude fluctuates too. The field correlation decays with time t as exp(−D|t|), and f is the frequency offset from the line center. P is the mean photon number, tau the photon lifetime in the cavity without gain, and g the net gain rate per photon. The spontaneous emission factor s is the rate of spontaneous emission into the mode divided by the net gain rate per photon. E is the energy of one photon and W the output power. All cavity loss is taken to go into the output beam, so P = W·tau/E. Linewidths are full widths at half maximum in ordinary frequency, and the cavity linewidth without gain is 1/(2π·tau).
-/

open Real

namespace TheSchawlowTownesLinewidthOfA

/-- At the offset f = D/(2π), the spectrum 2D/(D² + 4π²f²) has the value 1/D, which is half of its peak value 2/D. -/
theorem laser_spectrum_at_half_width (D : ℝ) (hD : 0 < D) :
    2 * D / (D ^ 2 + 4 * π ^ 2 * (D / (2 * π)) ^ 2) = 1 / D := by
  field_simp
  ring

/-- With the net gain rate 1/(tau·(1 + s/P)) per photon, gain, cavity loss and spontaneous emission balance, so the photon number is steady. -/
theorem steady_gain_satisfies_photon_balance (P tau s : ℝ) (hP : 0 < P) (htau : 0 < tau) (hs : 0 < s) :
    (1 / (tau * (1 + s / P)) - 1 / tau) * P + s / (tau * (1 + s / P)) = 0 := by
  field_simp
  ring

/-- At the offset f = 1/(4π·tau), the cavity line shape 1/((1/(2·tau))² + 4π²f²) has half of its peak value (2·tau)². -/
theorem cavity_spectrum_at_half_width (tau : ℝ) (htau : 0 < tau) :
    1 / ((1 / (2 * tau)) ^ 2 + 4 * π ^ 2 * (1 / (4 * π * tau)) ^ 2) = (2 * tau) ^ 2 / 2 := by
  field_simp
  ring

/-- For the spontaneous emission rate s/tau and the photon number W·tau/E, the linewidth formula "emission rate over 4π times photon number" equals π·E·s times the squared cavity linewidth, divided by W. -/
theorem linewidth_above_threshold_from_output_power (tau s W E : ℝ) (htau : 0 < tau) (hs : 0 < s) (hW : 0 < W) (hE : 0 < E) :
    s / tau / (4 * π * (W * tau / E)) = π * E * s * (1 / (2 * π * tau)) ^ 2 / W := by
  field_simp
  ring

/-- For the spontaneous emission rate s·g and the photon number W·tau/E, the linewidth formula "emission rate over 2π times photon number" equals 2π·E·s times the squared cavity linewidth, times g·tau, divided by W. -/
theorem linewidth_below_threshold_from_output_power (g tau s W E : ℝ) (hg : 0 < g) (htau : 0 < tau) (hs : 0 < s) (hW : 0 < W) (hE : 0 < E) :
    s * g / (2 * π * (W * tau / E)) = 2 * π * E * s * (1 / (2 * π * tau)) ^ 2 * g * tau / W := by
  field_simp

end TheSchawlowTownesLinewidthOfA
